import Mathlib

/-!
# Two-photon absorption in length and velocity form: two frequency identities

A nonrelativistic electron bound in a local potential absorbs two photons, going from an initial to a final bound state. The light is a classical field in the dipole approximation, treated to second order. The photons have angular frequencies wa and wb. The transition frequency from the initial to the final state is wf = (E_f − E_i)/ħ, and that from the initial to an intermediate state is wn = (E_n − E_i)/ħ. The theorems take all these frequencies to be positive.

The amplitude is a sum over intermediate states, with denominators wn − wa and wn − wb for the two time orderings. An intermediate state's contribution in the velocity form equals its contribution in the length form times wn·(wf − wn)/(wa·wb). The energy shell is wf = wa + wb. The theorems are algebraic identities for this factor and its numerator.
-/

open Real

namespace TwoPhotonAbsorptionInLengthAnd

/-- The numerator wn·(wf − wn) of the velocity-to-length factor equals wa·(wf − wa) plus the detuning wn − wa times wf − wa − wn. -/
theorem velocity_factor_numerator_divided_by_detuning (wa wn wf : ℝ) (hwa : 0 < wa) (hwn : 0 < wn) (hwf : 0 < wf) :
    wn * (wf - wn) = wa * (wf - wa) + (wn - wa) * (wf - wa - wn) := by
  ring

/-- On the energy shell, the velocity-to-length factor wn·(wa + wb − wn)/(wa·wb) of an intermediate state equals 1 minus the product of its two detunings, wn − wa and wn − wb, divided by wa·wb. -/
theorem on_shell_velocity_factor_eq_one_sub_detuning_product (wa wb wn : ℝ) (hwa : 0 < wa) (hwb : 0 < wb) (hwn : 0 < wn) :
    wn * (wa + wb - wn) / (wa * wb) = 1 - (wn - wa) * (wn - wb) / (wa * wb) := by
  field_simp
  ring

end TwoPhotonAbsorptionInLengthAnd
